import Mathlib

/-!
# Roughness of a surface etched by random cell removal

In an etch simulation, a surface made of columns of equal cells starts flat. In every step each column loses its top cell with probability p, independently of the other columns and of all other steps. The number of steps for which a cell is exposed, including the step that removes it, is its lifetime. The generating function of the lifetime is phi, the sum over m ≥ 1 of the probability of lifetime m times z^m, where z is the variable of the generating function. The height of a cell is a, the mean depth removed is D, and the mean advance of the surface per step is s, so that p = s / a. In this model the mean square roughness, averaged over realisations of the removals, is a · D · (1 − p).
-/

open Real

namespace RoughnessOfASurfaceEtchedBy

/-- If the generating function of the cell lifetime is phi = p z / (1 − (1 − p) z), then phi / (1 − phi) equals p z / (1 − z). -/
theorem lifetime_generating_function_ratio (p z phi : ℝ) (hp : 0 < p) (hz : 0 < z) (hne : 1 - (1 - p) * z ≠ 0) (hne1 : 1 - phi ≠ 0)
    (hne2 : 1 - z ≠ 0) (ephi : phi = p * z / (1 - (1 - p) * z)) :
    phi / (1 - phi) = p * z / (1 - z) := by
  subst ephi
  grind

/-- With the removal probability written as s / a, the expression a D (1 − s / a) for the mean square roughness equals the mean depth times the difference between the cell height and the mean advance per step. -/
theorem mean_square_roughness_from_advance_per_step (a D s : ℝ) (ha : 0 < a) (hD : 0 < D) (hs : 0 < s) :
    a * D * (1 - s / a) = D * (a - s) := by
  field_simp

end RoughnessOfASurfaceEtchedBy
